import Mathlib

/-!
# Stability of a ballasted discharge whose negative resistance lags behind the current

A discharge with differential resistance −rs and effective inductance Ls is fed from a constant voltage through a ballast resistance Rs and shunted by a capacitance Cs. Its negative resistance follows the current with relaxation time ts. Small perturbations proportional to exp(sv·time) see the discharge impedance Z = sv·Ls − rs/(1+sv·ts), and modes satisfy Z + Rs/(1+sv·Rs·Cs) = 0.

With the dimensionless rate p = sv·Ls/rs, ballast rho = Rs/rs, capacitance y = Rs·Cs·rs/Ls and lag ep = rs·ts/Ls, this becomes the characteristic equation a3·p³ + a2·p² + a1·p + azero = 0. By the Routh–Hurwitz criterion, stability requires that azero and the Hurwitz determinant a2·a1−a3·azero be positive. The determinant vanishes at the capacitance threshold y = (1+√rad)/2, with radicand rad = 1+4·ep+4·rho·ep²; win is the determinant multiplied by Ls²/rs. The circuit parameters are positive.
-/

open Real

namespace StabilityOfABallastedDischargeWhose

/-- For real positive sv, the sum of the discharge impedance and the impedance of ballast and capacitance in parallel, multiplied by (1 + sv·ts)(1 + sv·Rs·Cs)/rs, equals y·ep·p³ + (y + ep)·p² + (1 + rho·ep − y)·p + (rho − 1), written out in the circuit parameters. -/
theorem impedance_sum_gives_characteristic_cubic (Rs rs Ls Cs ts sv : ℝ) (hRs : 0 < Rs) (hrs : 0 < rs) (hLs : 0 < Ls) (hCs : 0 < Cs)
    (hts : 0 < ts) (hsv : 0 < sv) :
    (sv * Ls - rs / (1 + sv * ts) + Rs / (1 + sv * Rs * Cs)) * (1 + sv * ts) * (1 + sv * Rs * Cs) / rs = Rs * Cs * rs / Ls * (rs * ts / Ls) * (sv * Ls / rs) ^ 3 + (Rs * Cs * rs / Ls + rs * ts / Ls) * (sv * Ls / rs) ^ 2 + (1 + Rs / rs * (rs * ts / Ls) - Rs * Cs * rs / Ls) * (sv * Ls / rs) + (Rs / rs - 1) := by
  field_simp
  ring

/-- With the lag ep set to zero, the characteristic cubic reduces to the quadratic y·p² + (1 − y)·p + rho − 1, here for real positive p. -/
theorem characteristic_cubic_without_lag_is_quadratic (y p rho : ℝ) (hy : 0 < y) (hp : 0 < p) (hrho : 0 < rho) :
    y * 0 * p ^ 3 + (y + 0) * p ^ 2 + (1 + rho * 0 - y) * p + (rho - 1) = y * p ^ 2 + (1 - y) * p + rho - 1 := by
  ring

/-- For the coefficients of the characteristic cubic, the Hurwitz determinant a2·a1 − a3·azero equals y + ep + rho·ep² − y². -/
theorem hurwitz_determinant_in_dimensionless_form (y ep rho a1 a2 a3 azero : ℝ) (hy : 0 < y) (hep : 0 < ep) (hrho : 0 < rho)
    (ea1 : a1 = 1 + rho * ep - y) (ea2 : a2 = y + ep) (ea3 : a3 = y * ep)
    (eazero : azero = rho - 1) :
    a2 * a1 - a3 * azero = y + ep + rho * ep ^ 2 - y ^ 2 := by
  subst eazero ea3 ea2 ea1
  ring

/-- The radicand of the capacitance threshold minus (1 + 2·ep)² equals 4·(rho − 1)·ep². -/
theorem threshold_radicand_minus_square (ep rho rad : ℝ) (hep : 0 < ep) (hrho : 0 < rho)
    (erad : rad = 1 + 4 * ep + 4 * rho * ep ^ 2) :
    rad - (1 + 2 * ep) ^ 2 = 4 * (rho - 1) * ep ^ 2 := by
  subst erad
  ring

/-- The square (1 + 2·ep·√rho)² minus the radicand of the capacitance threshold equals 4·ep·(√rho − 1). -/
theorem square_minus_threshold_radicand (ep rho rad : ℝ) (hep : 0 < ep) (hrho : 0 < rho)
    (erad : rad = 1 + 4 * ep + 4 * rho * ep ^ 2) :
    (1 + 2 * ep * √rho) ^ 2 - rad = 4 * ep * (√rho - 1) := by
  subst erad
  grind

/-- The derivative of the discharge impedance with respect to sv at sv = 0, which is the low-frequency inductance, equals Ls + rs·ts. -/
theorem low_frequency_inductance_of_discharge (rs Ls ts : ℝ) (hrs : 0 < rs) (hLs : 0 < Ls) (hts : 0 < ts) (hne : 1 + 0 * ts ≠ 0) :
    deriv (fun sv ↦ sv * Ls - rs / (1 + sv * ts)) 0 = Ls + rs * ts := by
  have hder : HasDerivAt (fun sv ↦ sv * Ls - rs / (1 + sv * ts)) _ 0 :=
    ((hasDerivAt_id' _).mul_const Ls).fun_sub ((hasDerivAt_const _ rs).fun_div (((hasDerivAt_id' _).mul_const ts).const_add 1) (by positivity))
  rw [hder.deriv]
  ring

/-- The Hurwitz determinant, written in the circuit parameters and multiplied by Ls²/rs, equals Ls·(ts + Rs·Cs) + Rs·ts² − rs·Rs²·Cs², a quadratic in the ballast Rs. -/
theorem scaled_hurwitz_determinant_is_quadratic_in_ballast (Rs rs Ls Cs ts win : ℝ) (hRs : 0 < Rs) (hrs : 0 < rs) (hLs : 0 < Ls) (hCs : 0 < Cs)
    (hts : 0 < ts) (ewin : win = Ls * (ts + Rs * Cs) + Rs * ts ^ 2 - rs * Rs ^ 2 * Cs ^ 2) :
    Ls ^ 2 / rs * ((Rs * Cs * rs / Ls + rs * ts / Ls) * (1 + Rs / rs * (rs * ts / Ls) - Rs * Cs * rs / Ls) - Rs * Cs * rs / Ls * (rs * ts / Ls) * (Rs / rs - 1)) = win := by
  subst ewin
  field_simp
  ring

/-- At the ballast Rs = rs, the Hurwitz determinant multiplied by Ls²/rs factors into (ts + rs·Cs)(Ls + rs·ts − rs²·Cs). -/
theorem scaled_hurwitz_determinant_factors_at_ballast_limit (rs Ls Cs ts : ℝ) (hrs : 0 < rs) (hLs : 0 < Ls) (hCs : 0 < Cs) (hts : 0 < ts) :
    Ls * (ts + rs * Cs) + rs * ts ^ 2 - rs * rs ^ 2 * Cs ^ 2 = (ts + rs * Cs) * (Ls + rs * ts - rs ^ 2 * Cs) := by
  ring

end StabilityOfABallastedDischargeWhose
